import Mathlib

/-!
# Sensitivity of single-scattering plasmon areas to the zero-loss area

Fast electrons cross a film and undergo a Poisson-distributed number of inelastic events with independent, identically distributed energy losses. All scattering angles are collected. The energy-loss spectrum consists of narrow, separated peaks at multiples of the plasmon energy. Here w0 is the area of the zero-loss peak, and w1, w2, w3 are the recorded areas of the first, second and third plasmon peaks, all positive.

Fourier-log removal of plural scattering gives the single-scattering areas at twice and three times the plasmon energy, which are taken as given here:

s₂ = w2 − w1²/(2·w0),
s₃ = w3 − w1·w2/w0 + w1³/(3·w0²).

The theorems compute their derivatives with respect to w0 at fixed w1, w2, w3. In first-order error propagation, these derivatives carry the counting noise of the zero-loss peak into the uncertainties of s₂ and s₃.
-/

open Real

namespace SensitivityOfSingleScatteringPlasmonAreas

/-- With the recorded plasmon peak areas held fixed, the derivative of the single-scattering area s₂ with respect to the zero-loss area w0 is w1²/(2·w0²). -/
theorem second_single_scattering_area_deriv_zero_loss_area (w0 w1 w2 : ℝ) (hw0 : 0 < w0) (hw1 : 0 < w1) (hw2 : 0 < w2) :
    deriv (fun w0 ↦ w2 - w1 ^ 2 / (2 * w0)) w0 = w1 ^ 2 / (2 * w0 ^ 2) := by
  have hder : HasDerivAt (fun w0 ↦ w2 - w1 ^ 2 / (2 * w0)) _ w0 :=
    ((hasDerivAt_const _ (w1 ^ 2)).fun_div ((hasDerivAt_id' _).const_mul 2) (by positivity)).const_sub w2
  rw [hder.deriv]
  ring

/-- With the recorded plasmon peak areas held fixed, the derivative of the single-scattering area s₃ with respect to the zero-loss area w0 is w1·w2/w0² − 2·w1³/(3·w0³). -/
theorem third_single_scattering_area_deriv_zero_loss_area (w0 w1 w2 w3 : ℝ) (hw0 : 0 < w0) (hw1 : 0 < w1) (hw2 : 0 < w2) (hw3 : 0 < w3) :
    deriv (fun w0 ↦ w3 - w1 * w2 / w0 + w1 ^ 3 / (3 * w0 ^ 2)) w0 = w1 * w2 / w0 ^ 2 - 2 * w1 ^ 3 / (3 * w0 ^ 3) := by
  have hder : HasDerivAt (fun w0 ↦ w3 - w1 * w2 / w0 + w1 ^ 3 / (3 * w0 ^ 2)) _ w0 :=
    (((hasDerivAt_const _ (w1 * w2)).fun_div (hasDerivAt_id' _) (by positivity)).const_sub w3).fun_add ((hasDerivAt_const _ (w1 ^ 3)).fun_div (((hasDerivAt_id' _).fun_pow 2).const_mul 3) (by positivity))
  rw [hder.deriv]
  field_simp
  ring

end SensitivityOfSingleScatteringPlasmonAreas
